import Mathlib

/-!
# Flow of quanta from hot electrons through a phonon mode to a bath

Hot electrons in a polar semiconductor, with a Fermi distribution at temperature Tₑ, exchange quanta ħω with a longitudinal optical phonon mode, which also relaxes to a colder bath. An electron emits a phonon in going from an upper state to a lower one, and absorption is the reverse. Here x is ħω/(k_B Tₑ), y is the energy of the lower state divided by k_B Tₑ, and ef is the chemical potential divided by k_B Tₑ. The electrons drive the mode's occupation towards na with relaxation time ta, and the bath draws it towards nb with relaxation time tb; na and nb are the Bose occupations at the electron and bath temperatures. In steady state the mode's occupation is (tb·na + ta·nb)/(ta + tb).
-/

open Real

namespace FlowOfQuantaFromHotElectrons

/-- For two electron states one phonon energy apart, the probability factor for emission (upper state filled, lower state empty) is exp(-x) times the factor for absorption (lower state filled, upper state empty). -/
theorem fermi_emission_factor_eq_exp_mul_absorption_factor (x y ef : ℝ) (hx : 0 < x) (hy : 0 < y) :
    1 / (exp (y + x - ef) + 1) * (1 - 1 / (exp (y - ef) + 1)) = exp (-x) / (exp (y - ef) + 1) * (1 - 1 / (exp (y + x - ef) + 1)) := by
  simp only [Real.exp_add, Real.exp_sub, Real.exp_neg]
  field_simp
  ring

/-- At the steady-state occupation, the net flow of quanta from the electrons into the mode is the difference na - nb divided by the sum of the two relaxation times. -/
theorem electron_to_mode_flow_at_steady_occupation (ta tb na nb : ℝ) (hta : 0 < ta) (htb : 0 < tb) (hna : 0 < na) (hnb : 0 < nb) :
    (na - (tb * na + ta * nb) / (ta + tb)) / ta = (na - nb) / (ta + tb) := by
  field_simp
  ring

/-- At the steady-state occupation, the net flow of quanta from the mode into the bath is the difference na - nb divided by the sum of the two relaxation times. -/
theorem mode_to_bath_flow_at_steady_occupation (ta tb na nb : ℝ) (hta : 0 < ta) (htb : 0 < tb) (hna : 0 < na) (hnb : 0 < nb) :
    ((tb * na + ta * nb) / (ta + tb) - nb) / tb = (na - nb) / (ta + tb) := by
  field_simp
  ring

end FlowOfQuantaFromHotElectrons
